import Mathlib

/-!
# Integrals of motion of the reduced BCS Hamiltonian: two algebraic identities

The reduced BCS model has levels with distinct energies ε_j, pseudospins s_j and a uniform coupling g. Its integrals of motion are R_j = s_j^z − g Σ_{k≠j} (s_j·s_k)/(ε_j − ε_k). In the first theorem, x1, x2, x3 are the energies of three levels.

For attractive coupling and a symmetric band, the classical ground state has s_j = (Δ, 0, −ε_j)/(2E_j), where E_j = √(ε_j² + Δ²) and the gap Δ obeys 1/g = Σ_k 1/(2E_k). The second theorem takes four levels at ±1/2 and ±3/2, with all energies in units of the level spacing. Dd is the gap Δ > 0, Ein is E_j for the inner levels ±1/2, Eout is E_j for the outer levels ±3/2, and gfour is the coupling g fixed by the gap equation, 1/gfour = 1/Ein + 1/Eout.
-/

open Real

namespace IntegralsOfMotionOfTheReduced

/-- For three distinct level energies, the inverse differences w₁₂ = 1/(x1 − x2), w₁₃ = 1/(x1 − x3) and w₂₃ = 1/(x2 − x3) satisfy w₁₂w₁₃ + w₁₃w₂₃ = w₁₂w₂₃. Thus the coefficient of the triple product s₁·(s₂ × s₃) in the g² term of [R₁, R₂] is zero. -/
theorem three_level_inverse_energy_difference_identity (x1 x2 x3 : ℝ) (hne : (x1 - x2) * (x1 - x3) ≠ 0) (hne1 : (x1 - x3) * (x2 - x3) ≠ 0)
    (hne2 : (x1 - x2) * (x2 - x3) ≠ 0) :
    1 / ((x1 - x2) * (x1 - x3)) + 1 / ((x1 - x3) * (x2 - x3)) = 1 / ((x1 - x2) * (x2 - x3)) := by
  grind

/-- For four levels at ±1/2 and ±3/2, with the coupling given by the gap equation, R_j of the level ε_j = 1/2, evaluated on the classical ground-state pseudospins, equals −gε_j/(4E_j²) − (gE_j/4) Σ_{k≠j} 1/(E_k(ε_j − ε_k)). -/
theorem ground_state_integral_of_motion_four_levels_at_energy_half (Dd Ein Eout gfour : ℝ) (hDd : 0 < Dd) (eEin : Ein = √(1 / 4 + Dd ^ 2))
    (eEout : Eout = √(9 / 4 + Dd ^ 2)) (egfour : gfour = 1 / (1 / Ein + 1 / Eout)) :
    (-1) / (4 * Ein) - gfour * ((Dd ^ 2 - 3 / 4) / (8 * Ein * Eout) + (Dd ^ 2 - 1 / 4) / (4 * Ein ^ 2) - (Dd ^ 2 + 3 / 4) / (4 * Ein * Eout)) = (-gfour) / (8 * Ein ^ 2) - gfour * Ein / 4 * (1 / (2 * Eout) + 1 / Ein - 1 / Eout) := by
  subst egfour eEout eEin
  field_simp
  rw [Real.sq_sqrt (by positivity)]
  ring

end IntegralsOfMotionOfTheReduced
